import Mathlib

/-!
# Relaxation rates and product shares in the reaction network B ⇌ A ⇌ C

A reactant A forms two products, B and C, which can both return to A but do not interconvert directly. All steps are first order with constant positive rate constants: p for A → B, q for A → C, u for B → A and v for C → A. The system is closed and starts as pure A.

With the fraction of A eliminated, the fractions b and c of the total amount obey db/dt = p − (p + u)b − pc and dc/dt = q − qb − (q + v)c. The relaxation rates are the eigenvalues of the matrix with rows (p + u, p) and (q, q + v). Tr is its trace and De its determinant. L0 = (uq + vp)/(p + q) is the approximate slower relaxation rate when u and v are much smaller than p and q. bi is the equilibrium share of B in the products B and C.
-/

open Real

namespace RelaxationRatesAndProductSharesIn

/-- The discriminant Tr² − 4De of the quadratic equation for the relaxation rates equals (p + u − q − v)² + 4pq. -/
theorem discriminant_of_relaxation_rates (p q u v De Tr : ℝ) (hp : 0 < p) (hq : 0 < q) (hu : 0 < u) (hv : 0 < v)
    (eDe : De = p * v + q * u + u * v) (eTr : Tr = p + q + u + v) :
    Tr ^ 2 - 4 * De = (p + u - q - v) ^ 2 + 4 * p * q := by
  subst eTr eDe
  ring

/-- At λ = p + q, the sum of the forward rate constants, the characteristic polynomial λ² − Tr·λ + De has the value uv − pu − qv. -/
theorem characteristic_polynomial_at_total_forward_rate (p q u v De Tr : ℝ) (hp : 0 < p) (hq : 0 < q) (hu : 0 < u) (hv : 0 < v)
    (eDe : De = p * v + q * u + u * v) (eTr : Tr = p + q + u + v) :
    (p + q) ^ 2 - Tr * (p + q) + De = u * v - p * u - q * v := by
  subst eTr eDe
  ring

/-- The determinant De, which is the product of the two relaxation rates, equals (p + q)·L0 times the factor 1 + 1/(p/u + q/v). Here p/u and q/v are the equilibrium constants for forming B and C from A. -/
theorem determinant_from_approximate_slow_rate (p q u v De L0 : ℝ) (hp : 0 < p) (hq : 0 < q) (hu : 0 < u) (hv : 0 < v)
    (eDe : De = p * v + q * u + u * v) (eL0 : L0 = (u * q + v * p) / (p + q)) :
    De = (p + q) * L0 * (1 + 1 / (p / u + q / v)) := by
  subst eL0 eDe
  field_simp
  ring

/-- The leading-order amplitude of the slow exponential in the fraction of B for small u and v, p/(p + q)·(1 − v/L0), equals the kinetic share p/(p + q) of B minus its equilibrium share bi. -/
theorem slow_amplitude_eq_kinetic_minus_equilibrium_share (p q u v L0 bi : ℝ) (hp : 0 < p) (hq : 0 < q) (hu : 0 < u) (hv : 0 < v)
    (eL0 : L0 = (u * q + v * p) / (p + q)) (ebi : bi = p * v / (p * v + q * u)) :
    p / (p + q) * (1 - v / L0) = p / (p + q) - bi := by
  subst ebi eL0
  field_simp
  ring

end RelaxationRatesAndProductSharesIn
